import Mathlib

/-!
# Thermal force strength and Lamé mode shape of a mechanical oscillator

A linear mechanical mode has effective mass mq, angular frequency w and amplitude decay rate gam (damping force −2·gam·mq times velocity). kT is Boltzmann's constant times the temperature of a classical bath. The bath exerts a white force F with ⟨F(t)F(t′)⟩ = S_F·δ(t − t′). The undriven mode then has mean square displacement S_F/(4·gam·mq²·w²), which is taken as given.

An example is the Lamé mode of a free square silicon plate of side length Ls, with edges along the cubic axes. With p and q the in-plane coordinates along the edges, its displacements per unit modal coordinate are cos(πp/Ls)·sin(πq/Ls) in the p direction and −sin(πp/Ls)·cos(πq/Ls) in the q direction.
-/

open Real

namespace ThermalForceStrengthAndLamMode

/-- With the force strength S_F = 4·gam·mq·kT, the expression S_F/(4·gam·mq²·w²) for the mean square displacement equals the equipartition value kT/(mq·w²). -/
theorem thermal_force_strength_gives_equipartition_value (w gam mq kT : ℝ) (hw : 0 < w) (hgam : 0 < gam) (hmq : 0 < mq) (hkT : 0 < kT) :
    4 * gam * mq * kT / (4 * gam * mq ^ 2 * w ^ 2) = kT / (mq * w ^ 2) := by
  field_simp

/-- In the Lamé mode, at positive p and q, the q-derivative of the displacement along p is the negative of the p-derivative of the displacement along q. That is, the in-plane shear strain is zero. -/
theorem lame_mode_shear_strain_vanishes (p q Ls : ℝ) (hp : 0 < p) (hq : 0 < q) (hLs : 0 < Ls) :
    deriv (fun q ↦ cos (π * p / Ls) * sin (π * q / Ls)) q = -deriv (fun p ↦ (-sin (π * p / Ls)) * cos (π * q / Ls)) p := by
  have hder1 : HasDerivAt (fun q ↦ cos (π * p / Ls) * sin (π * q / Ls)) _ q :=
    (((hasDerivAt_id' _).const_mul π).div_const Ls).sin.const_mul (cos (π * p / Ls))
  have hder2 : HasDerivAt (fun p ↦ (-sin (π * p / Ls)) * cos (π * q / Ls)) _ p :=
    (((hasDerivAt_id' _).const_mul π).div_const Ls).sin.fun_neg.mul_const (cos (π * q / Ls))
  rw [hder1.deriv, hder2.deriv]
  ring

end ThermalForceStrengthAndLamMode
